import Mathlib

/-!
# Cubic harmonics and level inversion for a 4f hole in a cubic crystal field

An ion such as Yb³⁺ in YbN has one hole in its 4f shell at a site of O_h symmetry. The one-electron Hamiltonian is a cubic term plus ζ L·S, with angular momenta in units of ħ. The Coulomb repulsion is taken to shift all one-hole states equally, so the hole's ground level is the highest one-electron level, here Γ₆, and excitation energies are measured downwards from it.

In the first theorem x, y, z are Cartesian coordinates. In the second, u, v and w are the excitation energies of the lower Γ₈, upper Γ₈ and lower Γ₇ levels. Zf is ζ, taken as the larger root of the quadratic equation that u and v give. Pf is ε₁ − ε₂, where ε₁ and ε₂ are the cubic energies of the t₁u and t₂u orbitals relative to a₂u, and rf = Zf/(Pf + 2Zf − w).
-/

open Real

namespace CubicHarmonicsAndLevelInversionFor

/-- Applying x ∂/∂y − y ∂/∂x to the a₂u cubic harmonic xyz gives the t₂u cubic harmonic z(x² − y²). -/
theorem rotation_derivative_of_a2u_harmonic_eq_t2u_harmonic (x y z : ℝ) (hx : 0 < x) (hy : 0 < y) (hz : 0 < z) :
    x * deriv (fun y ↦ x * y * z) y - y * deriv (fun x ↦ x * y * z) x = z * (x ^ 2 - y ^ 2) := by
  have hder1 : HasDerivAt (fun y ↦ x * y * z) _ y :=
    ((hasDerivAt_id' _).const_mul x).mul_const z
  have hder2 : HasDerivAt (fun x ↦ x * y * z) _ x :=
    ((hasDerivAt_id' _).mul_const y).mul_const z
  rw [hder1.deriv, hder2.deriv]
  ring

/-- The derivative of the formula for the t₁u orbital energy ε₁ with respect to the lower Γ₇ excitation energy w, at fixed Γ₈ excitation energies u and v, is 1 + 3rf². -/
theorem deriv_t1u_energy_wrt_lower_gamma7_energy (u v w Zf Pf rf : ℝ) (hu : 0 < u) (hv : 0 < v) (hw : 0 < w) (hne : Pf + 2 * Zf - w ≠ 0)
    (hne1 : u + v - 7 * ((u + v + √((u + v) ^ 2 - 56 * u * v / 9)) / 7) / 2 + 2 * ((u + v + √((u + v) ^ 2 - 56 * u * v / 9)) / 7) - w ≠ 0)
    (eZf : Zf = (u + v + √((u + v) ^ 2 - 56 * u * v / 9)) / 7)
    (ePf : Pf = u + v - 7 * Zf / 2) (erf : rf = Zf / (Pf + 2 * Zf - w)) :
    deriv (fun w ↦ w - 3 * ((u + v + √((u + v) ^ 2 - 56 * u * v / 9)) / 7) / 2 + 3 * ((u + v + √((u + v) ^ 2 - 56 * u * v / 9)) / 7) ^ 2 / (u + v - 7 * ((u + v + √((u + v) ^ 2 - 56 * u * v / 9)) / 7) / 2 + 2 * ((u + v + √((u + v) ^ 2 - 56 * u * v / 9)) / 7) - w)) w = 1 + 3 * rf ^ 2 := by
  subst erf ePf eZf
  have hder : HasDerivAt (fun w ↦ w - 3 * ((u + v + √((u + v) ^ 2 - 56 * u * v / 9)) / 7) / 2 + 3 * ((u + v + √((u + v) ^ 2 - 56 * u * v / 9)) / 7) ^ 2 / (u + v - 7 * ((u + v + √((u + v) ^ 2 - 56 * u * v / 9)) / 7) / 2 + 2 * ((u + v + √((u + v) ^ 2 - 56 * u * v / 9)) / 7) - w)) _ w :=
    ((hasDerivAt_id' _).sub_const (3 * ((u + v + √((u + v) ^ 2 - 56 * u * v / 9)) / 7) / 2)).fun_add ((hasDerivAt_const _ (3 * ((u + v + √((u + v) ^ 2 - 56 * u * v / 9)) / 7) ^ 2)).fun_div ((hasDerivAt_id' _).const_sub (u + v - 7 * ((u + v + √((u + v) ^ 2 - 56 * u * v / 9)) / 7) / 2 + 2 * ((u + v + √((u + v) ^ 2 - 56 * u * v / 9)) / 7))) hne1)
  rw [hder.deriv]
  field_simp
  ring

end CubicHarmonicsAndLevelInversionFor
